import Mathlib

/-!
# Reset noise of a pixel under negative feedback

The photodiode node of a pixel, with capacitance C, is reset through a resistor at temperature T. An amplifier senses the node and drives the far end of the resistor in negative feedback. The circuit is linear, and the resistor's Johnson noise and the amplifier's input noise are white and uncorrelated. The reset lasts until the noise is stationary; then the switch opens instantaneously without adding charge noise.

A is the magnitude of the total gain from the node to the far end of the resistor, independent of frequency. r is the spectral density of the amplifier's input noise voltage divided by that of the resistor's noise voltage, and is held fixed as A varies. The variance of the held voltage, in units of k_B·T/C, is the variance factor (1 + r·A²)/(1 + A). Without feedback it is 1.
-/

open Real

namespace ResetNoiseOfAPixelUnder

/-- For positive gain and noise ratio, the derivative of the variance factor with respect to the gain A is (r·A² + 2·r·A − 1)/(1 + A)². -/
theorem deriv_variance_factor_wrt_gain (A r : ℝ) (hA : 0 < A) (hr : 0 < r) :
    deriv (fun A ↦ (1 + r * A ^ 2) / (1 + A)) A = (r * A ^ 2 + 2 * r * A - 1) / (1 + A) ^ 2 := by
  have hder : HasDerivAt (fun A ↦ (1 + r * A ^ 2) / (1 + A)) _ A :=
    ((((hasDerivAt_id' _).fun_pow 2).const_mul r).const_add 1).fun_div ((hasDerivAt_id' _).const_add 1) (by positivity)
  rw [hder.deriv]
  ring

/-- For positive gain and noise ratio, the variance factor minus its passive value 1 equals A·(r·A − 1)/(1 + A). -/
theorem variance_factor_sub_passive_value (A r : ℝ) (hA : 0 < A) (hr : 0 < r) :
    (1 + r * A ^ 2) / (1 + A) - 1 = A * (r * A - 1) / (1 + A) := by
  field_simp
  ring

end ResetNoiseOfAPixelUnder
